import Mathlib

/-!
# Precursor flux through a stagnant gap in spatial atomic layer deposition

In spatial atomic layer deposition, a dilute precursor diffuses through a stagnant gas gap and reacts irreversibly on a surface that is filling up. Transport is one-dimensional and quasi-steady, with constant diffusivity.

Here dd is the gap width from substrate to injector face, Dd the diffusivity of the precursor, and cc its concentration at the injector face, in molecules per volume. The coverage x is the filled fraction of the surface capacity. The uptake velocity is kk on the empty surface and kk·(1 − x) at coverage x. The precursor concentration at the surface is taken as cc/(1 + kk·dd·(1 − x)/Dd). Fluxes are in molecules per area and time.
-/

open Real

namespace PrecursorFluxThroughAStagnantGap

/-- With the given surface concentration, the diffusive flux across the gap equals the injector-face concentration divided by the sum of the gas resistance dd/Dd and the surface resistance 1/(kk·(1 − x)). -/
theorem diffusive_flux_eq_series_resistance_flux (x cc kk dd Dd : ℝ) (hx : 0 < x) (hcc : 0 < cc) (hkk : 0 < kk) (hdd : 0 < dd)
    (hDd : 0 < Dd) (hne : 1 + kk * dd * (1 - x) / Dd ≠ 0)
    (hne1 : dd / Dd + 1 / (kk * (1 - x)) ≠ 0) (hne2 : kk * (1 - x) ≠ 0) :
    Dd * (cc - cc / (1 + kk * dd * (1 - x) / Dd)) / dd = cc / (dd / Dd + 1 / (kk * (1 - x))) := by
  grind

/-- With the same surface concentration, the uptake flux at the surface, which is the uptake velocity times that concentration, equals the injector-face concentration divided by the sum of the gas and surface resistances. -/
theorem surface_uptake_flux_eq_series_resistance_flux (x cc kk dd Dd : ℝ) (hx : 0 < x) (hcc : 0 < cc) (hkk : 0 < kk) (hdd : 0 < dd)
    (hDd : 0 < Dd) (hne : 1 + kk * dd * (1 - x) / Dd ≠ 0)
    (hne1 : dd / Dd + 1 / (kk * (1 - x)) ≠ 0) (hne2 : kk * (1 - x) ≠ 0) :
    kk * (1 - x) * cc / (1 + kk * dd * (1 - x) / Dd) = cc / (dd / Dd + 1 / (kk * (1 - x))) := by
  grind

end PrecursorFluxThroughAStagnantGap
